# With Mg₃N₂ as the only competing compound, neutral Mg on the Ga site of GaN costs least at the nitrogen-rich limit

When Mg replaces Ga in GaN, a Mg atom leaves its reservoir and a Ga atom enters another. Nitrogen-rich conditions make Ga sites cheaper to fill with Mg, but they also bring Mg₃N₂ closer to precipitation, which lowers the Mg potential that can be reached. The question is which effect wins.

Let $g$, $n$ and $x$ be the chemical potentials of Ga, N and Mg per atom, measured from the elemental phases. Let $H<0$ and $M<0$ be the formation enthalpies of GaN and Mg₃N₂ per formula unit, and let $E$ be the defect formation energy at $g=x=0$. The allowed potentials satisfy

$$g+n=H,\qquad g,n,x\le 0,\qquad 3x+2n\le M.$$

Throughout this region

$$E-x+g\;\ge\;E+H-\frac M3,$$

with equality exactly at $n=0$, $x=M/3$. This point is itself allowed, so the bound is a minimum.

## Checking a scan over chemical potentials

A script that turns supercell energies into defect formation energies has to choose or scan these potentials. For neutral Mg with Mg₃N₂ as the only competing compound, the bound gives a closed-form value against which to test the scan or a linear-programming solver. For other dopants the optimal corner depends on the compound's stoichiometry and, in some cases, on the formation enthalpies, so a script that always reports the anion-rich corner can miss the minimum for another dopant.

## The excess energy as a sum of nonnegative terms

Host equilibrium gives $g=H-n$. The excess over the bound is therefore

$$(E-x+g)-\left(E+H-\frac M3\right)=\frac M3-x-n=\frac{M-3x-2n}{3}+\frac{-n}{3}.$$

Both terms are nonnegative. Their sum vanishes only if $n=0$ and $3x=M$. At that point $g=H\le0$ and $x=M/3\le0$, so every constraint holds. The second term is the cost of leaving nitrogen-rich conditions: at given $n$, the excess is at least $-n/3$, with equality exactly when Mg₃N₂ is in equilibrium.

For a host AB and a competing phase D$_p$B$_q$ with $p,q>0$ and $H,M\le0$, the same elimination gives three forms of the excess:

- Over $E+H-M/p$, it is $\frac{M-px-qn}{p}+\frac{(p-q)(-n)}{p}$. If $q<p$, the minimum is at $n=0$, $x=M/p$. If $q=p$, the second term disappears, and equality holds exactly where the compound is in equilibrium.
- Over $E+H-M/q$, it is $\frac{M-px-qn}{q}+\frac{(q-p)(-x)}{q}$. If $q>p$ and $H\le M/q$, the minimum is at $x=0$, $n=M/q$, where $g=H-M/q\le0$.
- Over $E-(M-qH)/p$, it is $\frac{M-px-qn}{p}+\frac{(q-p)(-g)}{p}$. If $q>p$ and $M\le qH$, the minimum is at $g=0$, $n=H$, $x=(M-qH)/p\le0$.

Si on the Ga site, limited by Si₃N₄, falls under the last case when $M\le4H$, where $M$ now belongs to Si₃N₄. Its optimum is gallium-rich, opposite to that of Mg.

## Definitions and theorems in Lean

```lean
import Mathlib

namespace DopantPhaseLimits

/-- Chemical potentials `g` (host cation), `n` (anion) and `x` (dopant), relative to the elements,
are allowed when the host AB of formation enthalpy `H` is in equilibrium, no element precipitates,
and the competing phase D_pB_q of formation enthalpy `M` does not precipitate. -/
structure Allowed (H M p q g n x : ℝ) : Prop where
  host : g + n = H
  cation : g ≤ 0
  anion : n ≤ 0
  dopant : x ≤ 0
  compound : p * x + q * n ≤ M

/-- Formation energy of a neutral dopant on the cation site: one dopant atom is taken from its
reservoir and one cation is returned; `E` is the value at elemental reference potentials. -/
def formationEnergy (E g x : ℝ) : ℝ := E - x + g

/-- If the competing phase D_pB_q has `q < p`, with `p > 0` and `H, M ≤ 0`, the formation energy
has its unique minimum over the allowed region at the anion-rich limit `n = 0`, `x = M / p`. -/
theorem anion_rich_optimum {H M p q : ℝ} (E : ℝ) (hp : 0 < p) (hqp : q < p)
    (hH : H ≤ 0) (hM : M ≤ 0) :
    Allowed H M p q H 0 (M / p) ∧
      ∀ g n x, Allowed H M p q g n x →
        E + H - M / p ≤ formationEnergy E g x ∧
        (formationEnergy E g x = E + H - M / p ↔ n = 0 ∧ x = M / p) := by
  have hp' : p ≠ 0 := hp.ne'
  have hy : p * (M / p) = M := by field_simp
  generalize M / p = y at hy ⊢
  have hy0 : y ≤ 0 := by
    by_contra h
    nlinarith [mul_pos hp (not_le.mp h)]
  refine ⟨⟨by ring, hH, le_rfl, hy0, by linarith⟩, ?_⟩
  rintro g n x ⟨h1, h2, h3, h4, h5⟩
  unfold formationEnergy
  -- the compound limit and `n ≤ 0` together bound `x + n`
  have key : x + n ≤ y := by
    by_contra h
    nlinarith [mul_pos hp (sub_pos.2 (not_le.mp h)),
      mul_nonneg (sub_pos.2 hqp).le (neg_nonneg.2 h3)]
  refine ⟨by linarith, fun he => ?_, fun ⟨hn, hx⟩ => by linarith⟩
  have hx : x = y - n := by linarith
  have hn : n = 0 := by
    by_contra h
    have hneg : n < 0 := lt_of_le_of_ne h3 h
    rw [hx] at h5
    nlinarith [mul_pos (sub_pos.2 hqp) (neg_pos.2 hneg)]
  exact ⟨hn, by linarith⟩

/-- If the competing phase has equal stoichiometry, `q = p > 0`, the formation energy at allowed
potentials is at least `E + H - M / p`, with equality exactly on the boundary where that phase is in
equilibrium. -/
theorem equal_stoichiometry {H M p g n x : ℝ} (E : ℝ) (hp : 0 < p)
    (h : Allowed H M p p g n x) :
    E + H - M / p ≤ formationEnergy E g x ∧
      (formationEnergy E g x = E + H - M / p ↔ p * x + p * n = M) := by
  have hp' : p ≠ 0 := hp.ne'
  have hy : p * (M / p) = M := by field_simp
  generalize M / p = y at hy ⊢
  obtain ⟨h1, h2, h3, h4, h5⟩ := h
  unfold formationEnergy
  have key : x + n ≤ y := by
    by_contra h
    nlinarith [mul_pos hp (sub_pos.2 (not_le.mp h))]
  refine ⟨by linarith, fun he => ?_, fun he => ?_⟩
  · have hx : x = y - n := by linarith
    rw [hx, ← hy]
    ring
  · have hs : x + n = y := mul_left_cancel₀ hp' (by linarith)
    linarith

/-- If `p < q`, `q > 0`, `M ≤ 0` and `H ≤ M / q`, the unique minimum of the formation energy over
the allowed region lies where the elemental dopant and its compound coexist, `x = 0` and
`n = M / q`. -/
theorem coexistence_optimum {H M p q : ℝ} (E : ℝ) (hq : 0 < q) (hpq : p < q)
    (hM : M ≤ 0) (hHM : H ≤ M / q) :
    Allowed H M p q (H - M / q) (M / q) 0 ∧
      ∀ g n x, Allowed H M p q g n x →
        E + H - M / q ≤ formationEnergy E g x ∧
        (formationEnergy E g x = E + H - M / q ↔ x = 0 ∧ n = M / q) := by
  have hq' : q ≠ 0 := hq.ne'
  have hy : q * (M / q) = M := by field_simp
  generalize M / q = y at hy hHM ⊢
  have hy0 : y ≤ 0 := by
    by_contra h
    nlinarith [mul_pos hq (not_le.mp h)]
  refine ⟨⟨by ring, by linarith, hy0, le_rfl, by linarith⟩, ?_⟩
  rintro g n x ⟨h1, h2, h3, h4, h5⟩
  unfold formationEnergy
  -- now the elemental dopant limit `x ≤ 0` supplies the second slack
  have key : x + n ≤ y := by
    by_contra h
    nlinarith [mul_pos hq (sub_pos.2 (not_le.mp h)),
      mul_nonneg (sub_pos.2 hpq).le (neg_nonneg.2 h4)]
  refine ⟨by linarith, fun he => ?_, fun ⟨hx, hn⟩ => by linarith⟩
  have hn : n = y - x := by linarith
  have hx : x = 0 := by
    by_contra h
    have hneg : x < 0 := lt_of_le_of_ne h4 h
    rw [hn] at h5
    nlinarith [mul_pos (sub_pos.2 hpq) (neg_pos.2 hneg)]
  exact ⟨hx, by linarith⟩

/-- If `0 < p < q`, `H ≤ 0` and `M ≤ q H`, the unique minimum of the formation energy over the
allowed region lies at the cation-rich limit `g = 0`, with `x = (M - q H) / p`. -/
theorem cation_rich_optimum {H M p q : ℝ} (E : ℝ) (hp : 0 < p) (hpq : p < q)
    (hH : H ≤ 0) (hMH : M ≤ q * H) :
    Allowed H M p q 0 H ((M - q * H) / p) ∧
      ∀ g n x, Allowed H M p q g n x →
        E - (M - q * H) / p ≤ formationEnergy E g x ∧
        (formationEnergy E g x = E - (M - q * H) / p ↔ g = 0 ∧ x = (M - q * H) / p) := by
  have hp' : p ≠ 0 := hp.ne'
  have hy : p * ((M - q * H) / p) = M - q * H := by field_simp
  generalize (M - q * H) / p = y at hy ⊢
  have hy0 : y ≤ 0 := by
    by_contra h
    nlinarith [mul_pos hp (not_le.mp h)]
  refine ⟨⟨by ring, le_rfl, hH, hy0, by linarith⟩, ?_⟩
  rintro g n x ⟨h1, h2, h3, h4, h5⟩
  unfold formationEnergy
  -- eliminate the anion potential by host equilibrium
  have hn : n = H - g := by linarith
  rw [hn] at h5
  have key : x - g ≤ y := by
    by_contra h
    nlinarith [mul_pos hp (sub_pos.2 (not_le.mp h)),
      mul_nonneg (sub_pos.2 hpq).le (neg_nonneg.2 h2)]
  refine ⟨by linarith, fun he => ?_, fun ⟨hg, hx⟩ => by linarith⟩
  have hx : x = y + g := by linarith
  have hg : g = 0 := by
    by_contra h
    have hneg : g < 0 := lt_of_le_of_ne h2 h
    rw [hx] at h5
    nlinarith [mul_pos (sub_pos.2 hpq) (neg_pos.2 hneg)]
  exact ⟨hg, by linarith⟩

/-- Mg on the Ga site of GaN, limited by Mg3N2: for `H, M < 0` the formation energy at allowed
potentials is at least `E + H - M / 3`, with equality exactly at `n = 0`, `x = M / 3`, and this
point is allowed. -/
theorem magnesium_on_gallium {H M : ℝ} (E : ℝ) (hH : H < 0) (hM : M < 0) :
    Allowed H M 3 2 H 0 (M / 3) ∧
      ∀ g n x, Allowed H M 3 2 g n x →
        E + H - M / 3 ≤ formationEnergy E g x ∧
        (formationEnergy E g x = E + H - M / 3 ↔ n = 0 ∧ x = M / 3) :=
  anion_rich_optimum E (by norm_num) (by norm_num) hH.le hM.le

/-- At allowed potentials with nitrogen potential `n`, the Mg-on-Ga energy exceeds `E + H - M / 3`
by at least `-n / 3`, and by exactly this amount when Mg3N2 is in equilibrium. -/
theorem magnesium_nitrogen_penalty {H M g n x : ℝ} (E : ℝ) (h : Allowed H M 3 2 g n x) :
    E + H - M / 3 + -n / 3 ≤ formationEnergy E g x ∧
      (formationEnergy E g x = E + H - M / 3 + -n / 3 ↔ 3 * x + 2 * n = M) := by
  obtain ⟨h1, h2, h3, h4, h5⟩ := h
  unfold formationEnergy
  exact ⟨by linarith, fun he => by linarith, fun he => by linarith⟩

/-- Si on the Ga site of GaN, limited by Si3N4: if `H < 0` and `M ≤ 4 H`, the formation energy has
its unique minimum over the allowed region at the gallium-rich limit `g = 0`, `x = (M - 4 H) / 3`.
-/
theorem silicon_on_gallium {H M : ℝ} (E : ℝ) (hH : H < 0) (hMH : M ≤ 4 * H) :
    Allowed H M 3 4 0 H ((M - 4 * H) / 3) ∧
      ∀ g n x, Allowed H M 3 4 g n x →
        E - (M - 4 * H) / 3 ≤ formationEnergy E g x ∧
        (formationEnergy E g x = E - (M - 4 * H) / 3 ↔ g = 0 ∧ x = (M - 4 * H) / 3) :=
  cation_rich_optimum E (by norm_num) (by norm_num) hH.le hMH

end DopantPhaseLimits
```

```lean
#print axioms DopantPhaseLimits.anion_rich_optimum
-- 'DopantPhaseLimits.anion_rich_optimum' depends on axioms: [propext, Classical.choice, Quot.sound]
#print axioms DopantPhaseLimits.magnesium_on_gallium
-- 'DopantPhaseLimits.magnesium_on_gallium' depends on axioms: [propext, Classical.choice, Quot.sound]
#print axioms DopantPhaseLimits.magnesium_nitrogen_penalty
-- 'DopantPhaseLimits.magnesium_nitrogen_penalty' depends on axioms: [propext, Classical.choice, Quot.sound]
#print axioms DopantPhaseLimits.silicon_on_gallium
-- 'DopantPhaseLimits.silicon_on_gallium' depends on axioms: [propext, Classical.choice, Quot.sound]
```

## One competing compound and a fixed defect energy

`Allowed H M p q g n x` collects the five constraints, and `formationEnergy E g x` is $E-x+g$. In `magnesium_on_gallium`, the first part says that $(g,n,x)=(H,0,M/3)$ is allowed; the second gives the bound and its equality condition for every allowed triple. `equal_stoichiometry` characterises equality without asserting that an allowed point reaches it.

The Mg theorem is `anion_rich_optimum` at $p=3$, $q=2$. There, `key` proves $x+n\le M/p$ by contradiction: `nlinarith` receives the negated goal multiplied by $p$ and the nonnegative product $(p-q)(-n)$, and combines them with the compound limit. For equality, substituting $x=M/p-n$ into the compound limit rules out $n<0$. The two theorems for $q>p$ follow the same pattern with $x$ or $g$ in place of $n$, and `magnesium_nitrogen_penalty` needs only linear arithmetic.

The enthalpies and $E$ are inputs, so errors in the supercell energies pass straight through. The condition $M\le4H$ for Si is assumed; it says that Si₃N₄ binds nitrogen at least as strongly, per N atom, as GaN does. The model has one competing compound and a neutral, isolated dopant. A further competing phase would leave the lower bound valid but could exclude the point that attains it.
